import Mathlib

/-!
# Ginzburg–Landau free energy of a superconductor at a pair-breaking interface

A superconductor fills x > 0, just below its transition temperature, without field or current. Its Ginzburg–Landau free-energy density is −am·|ψ|² + (bt/2)|ψ|⁴ + (hb²/2m)|dψ/dx|², where am > 0 is minus the quadratic coefficient, bt is twice the quartic coefficient, m is the mass parameter and hb is ħ. The interface costs gm·|ψ(0)|² per area, with gm > 0.

Write ψ = √(am/bt)·f, with f the order parameter relative to its bulk value and fp = df/dx. In interface terms and in the lost thickness, f means the value at x = 0. The condensation energy density is w = am²/(2bt), the coherence length is xi = hb/√(2m·am), and the extrapolation length is b = hb²/(2m·gm). The lost thickness is the excess free energy per area divided by w. The equilibrium profile satisfies √2·xi·fp = 1 − f², with fp = f/b at x = 0.
-/

open Real

namespace GinzburgLandauFreeEnergyOfA

/-- For positive f and fp, the free-energy density minus its bulk value −w equals w·[2·xi²·fp² + (1 − f²)²], with w and xi² written out in the Ginzburg–Landau coefficients. -/
theorem excess_free_energy_density_in_reduced_form (f fp am bt m hb : ℝ) (hf : 0 < f) (hfp : 0 < fp) (ham : 0 < am) (hbt : 0 < bt)
    (hm : 0 < m) (hhb : 0 < hb) :
    (-am) * (am / bt) * f ^ 2 + bt / 2 * (am / bt) ^ 2 * f ^ 4 + hb ^ 2 / (2 * m) * (am / bt) * fp ^ 2 + am ^ 2 / (2 * bt) = am ^ 2 / (2 * bt) * (2 * (hb ^ 2 / (2 * m * am)) * fp ^ 2 + (1 - f ^ 2) ^ 2) := by
  field_simp
  ring

/-- The interface energy per area, gm·(am/bt)·f², equals 2w·xi²·f²/b, with w, xi² and b written out in the Ginzburg–Landau coefficients and gm. -/
theorem interface_energy_in_terms_of_extrapolation_length (f am bt m gm hb : ℝ) (hf : 0 < f) (ham : 0 < am) (hbt : 0 < bt) (hm : 0 < m)
    (hgm : 0 < gm) (hhb : 0 < hb) :
    gm * (am / bt) * f ^ 2 = am ^ 2 / (2 * bt) * 2 * (hb ^ 2 / (2 * m * am)) * f ^ 2 / (hb ^ 2 / (2 * m * gm)) := by
  field_simp

/-- For positive f and fp, the reduced excess energy density 2·xi²·fp² + (1 − f²)² equals the square of √2·xi·fp − (1 − f²) plus the term 2√2·xi·(1 − f²)·fp. -/
theorem reduced_excess_density_as_square_plus_cross_term (xi f fp : ℝ) (hxi : 0 < xi) (hf : 0 < f) (hfp : 0 < fp) :
    2 * xi ^ 2 * fp ^ 2 + (1 - f ^ 2) ^ 2 = (√2 * xi * fp - (1 - f ^ 2)) ^ 2 + 2 * √2 * xi * (1 - f ^ 2) * fp := by
  grind

/-- The equilibrium expressions for the interior part of the lost thickness, 2√2·xi·(2/3 − f + f³/3), and for its interface part, √2·xi·f·(1 − f²), add up to (√2/3)·xi·(4 − 3f − f³). Here f is the reduced order parameter at the interface. -/
theorem interior_and_interface_parts_of_lost_thickness_sum (xi f : ℝ) (hxi : 0 < xi) (hf : 0 < f) :
    2 * √2 * xi * (2 / 3 - f + f ^ 3 / 3) + √2 * xi * f * (1 - f ^ 2) = √2 / 3 * xi * (4 - 3 * f - f ^ 3) := by
  ring

end GinzburgLandauFreeEnergyOfA
